import Mathlib

/-!
# Time-reversible propagation of the auxiliary density in extended-Lagrangian molecular dynamics

In extended-Lagrangian Born–Oppenheimer molecular dynamics, an auxiliary electron density P obeys d²P/dt² = ω²(D[P] − P), where D[P] is the density returned by a self-consistent-field (SCF) procedure started from P. Central differences with time step δt give Pₙ₊₁ = 2Pₙ − Pₙ₋₁ + κ(Dₙ[Pₙ] − Pₙ), with κ = δt²ω². The SCF response is assumed linear, the same at every step, and diagonalisable with real eigenvalues γ. For two runs along the same prescribed nuclear path, each eigenmode coefficient aₙ of their difference (the error) obeys aₙ₊₁ = s·aₙ − aₙ₋₁, with s = 2 − κ(1 − γ).

In the first theorem, s is this coefficient, p = aₙ and q = aₙ₋₁, so s·p − q = aₙ₊₁. In the second, p, q and d are values of Pₙ, Pₙ₋₁ and Dₙ[Pₙ] at one point. Both theorems take their variables to be positive reals.
-/

open Real

namespace TimeReversiblePropagationOfTheAuxiliary

/-- For positive s, aₙ and aₙ₋₁, one step aₙ₊₁ = s·aₙ − aₙ₋₁ of the error recurrence preserves a quadratic form: aₙ₊₁² − s·aₙ₊₁·aₙ + aₙ² = aₙ² − s·aₙ·aₙ₋₁ + aₙ₋₁². -/
theorem error_quadratic_form_conserved_in_one_step (s p q : ℝ) (hs : 0 < s) (hp : 0 < p) (hq : 0 < q) :
    (s * p - q) ^ 2 - s * (s * p - q) * p + p ^ 2 = p ^ 2 - s * p * q + q ^ 2 := by
  ring

/-- For κ = 2 and positive density values, the explicit terms in Pₙ cancel, and the update 2Pₙ − Pₙ₋₁ + 2(Dₙ[Pₙ] − Pₙ) equals 2Dₙ[Pₙ] − Pₙ₋₁. -/
theorem density_update_at_kappa_two (p q d : ℝ) (hp : 0 < p) (hq : 0 < q) (hd : 0 < d) :
    2 * p - q + 2 * (d - p) = 2 * d - q := by
  ring

end TimeReversiblePropagationOfTheAuxiliary
